import Mathlib

/-!
# Heat capacity and conductivity integrand in the Cahill–Pohl model

In the Cahill–Pohl model of the minimum thermal conductivity, vibrations carry the heat through an isotropic solid. Each branch has angular frequency ω proportional to the wavenumber, and a mode lives for half its period, π/ω. The conductivity of a branch is an integral over ω of one third of the mode density ω²/(2π²v³), the heat capacity per mode, v² and the lifetime.

Here t is the temperature, kb the Boltzmann constant, hb the reduced Planck constant ħ, hw the energy quantum ħω of a mode, and v the sound speed of the branch. The variable x is the ratio ħω/(kb·t), and f is the value at x of x³/(4 sinh²(x/2)), the x-dependent factor of the conductivity integrand.
-/

open Real

namespace HeatCapacityAndConductivityIntegrandIn

/-- The derivative of a mode's Planck energy ħω/(exp(ħω/(k_BT)) − 1) with respect to temperature is k_B x² eˣ/(eˣ − 1)², with x = ħω/(k_BT). -/
theorem mode_heat_capacity_from_planck_energy (hw kb t : ℝ) (hhw : 0 < hw) (hkb : 0 < kb) (ht : 0 < t)
    (hne : exp (hw / (kb * t)) - 1 ≠ 0) (hne1 : (exp (hw / (kb * t)) - 1) ^ 2 ≠ 0) :
    deriv (fun t ↦ hw / (exp (hw / (kb * t)) - 1)) t = kb * (hw / (kb * t)) ^ 2 * exp (hw / (kb * t)) / (exp (hw / (kb * t)) - 1) ^ 2 := by
  have hder : HasDerivAt (fun t ↦ hw / (exp (hw / (kb * t)) - 1)) _ t :=
    (hasDerivAt_const _ hw).fun_div (((hasDerivAt_const _ hw).fun_div ((hasDerivAt_id' _).const_mul kb) (by positivity)).exp.sub_const 1) hne
  rw [hder.deriv]
  ring

/-- With ω = x k_BT/ħ, the conductivity integrand of one branch times the factor dω/dx = k_BT/ħ equals k_B/(6πv) · (k_BT/ħ)² · x³eˣ/(eˣ − 1)². -/
theorem branch_conductivity_integrand_in_reduced_frequency (x kb t hb v : ℝ) (hx : 0 < x) (hkb : 0 < kb) (ht : 0 < t) (hhb : 0 < hb) (hv : 0 < v)
    (hne : (exp x - 1) ^ 2 ≠ 0) :
    1 / 3 * (x * kb * t / hb) ^ 2 / (2 * π ^ 2 * v ^ 3) * kb * x ^ 2 * exp x / (exp x - 1) ^ 2 * v ^ 2 * (π / (x * kb * t / hb)) * (kb * t / hb) = kb / (6 * π * v) * (kb * t / hb) ^ 2 * x ^ 3 * exp x / (exp x - 1) ^ 2 := by
  field_simp
  ring

/-- The logarithmic derivative of x³/(4 sinh²(x/2)) with respect to x is 3/x − coth(x/2) for positive x. -/
theorem log_derivative_of_reduced_integrand (x f : ℝ) (hx : 0 < x) (ef : f = x ^ 3 / (4 * (sinh (x / 2)) ^ 2)) :
    deriv (fun x ↦ x ^ 3 / (4 * (sinh (x / 2)) ^ 2)) x / f = 3 / x - cosh (x / 2) / sinh (x / 2) := by
  subst ef
  have hder : HasDerivAt (fun x ↦ x ^ 3 / (4 * (sinh (x / 2)) ^ 2)) _ x :=
    ((hasDerivAt_id' _).fun_pow 3).fun_div ((((hasDerivAt_id' _).div_const 2).sinh.fun_pow 2).const_mul 4) (by positivity)
  rw [hder.deriv]
  field_simp
  ring

end HeatCapacityAndConductivityIntegrandIn
